import Mathlib

/-!
# Energy release rate and crack velocity in a double cantilever with a yielding root

A crack of length a runs along a film between two identical slender beams, each of width B, thickness H and Young's modulus Y, pulled apart by a load P. The beams are linear elastic, with small slopes and no shear deflection. Their bonded part rests on an elastic foundation, and ell is the decay length of the deflection there. The specimen compliance is taken as 8/(Y·B·H³)·((a + ell)³ + ell³/2).

For the load relaxation, the total displacement of specimen and load train is held fixed, so the load times ((a + ell)³ + ell³/2 + b³) keeps a constant value K. Here b is the length whose cube is Y·B·H³/8 times the load-train compliance. The crack has length a1 at time zero and grows at constant velocity v. At time t, s is the crack length plus ell, and Prec is the load.
-/

open Real

namespace EnergyReleaseRateAndCrackVelocity

/-- For the given specimen compliance, the energy release rate, P²/(2B) times the derivative of the compliance with respect to crack length, equals 12P²(a + ell)²/(Y·B²·H³). -/
theorem energy_release_rate_from_compliance (a ell P Y B H : ℝ) (ha : 0 < a) (hell : 0 < ell) (hP : 0 < P) (hY : 0 < Y) (hB : 0 < B)
    (hH : 0 < H) :
    P ^ 2 / (2 * B) * deriv (fun a ↦ 8 / (Y * B * H ^ 3) * ((a + ell) ^ 3 + ell ^ 3 / 2)) a = 12 * P ^ 2 * (a + ell) ^ 2 / (Y * B ^ 2 * H ^ 3) := by
  have hder : HasDerivAt (fun a ↦ 8 / (Y * B * H ^ 3) * ((a + ell) ^ 3 + ell ^ 3 / 2)) _ a :=
    ((((hasDerivAt_id' _).add_const ell).fun_pow 3).add_const (ell ^ 3 / 2)).const_mul (8 / (Y * B * H ^ 3))
  rw [hder.deriv]
  ring

/-- For a crack growing at constant velocity under fixed total displacement, the rate of load decrease divided by three times the load, multiplied by s + (ell³/2 + b³)/s², equals the crack velocity. -/
theorem crack_velocity_from_load_relaxation (ell b t v K a1 s Prec : ℝ) (hell : 0 < ell) (hb : 0 < b) (ht : 0 < t) (hv : 0 < v)
    (hK : 0 < K) (ha1 : 0 < a1) (es : s = a1 + v * t + ell)
    (ePrec : Prec = K / (s ^ 3 + ell ^ 3 / 2 + b ^ 3)) :
    (-deriv (fun t ↦ K / ((a1 + v * t + ell) ^ 3 + ell ^ 3 / 2 + b ^ 3)) t) / (3 * Prec) * (s + (ell ^ 3 / 2 + b ^ 3) / s ^ 2) = v := by
  subst ePrec es
  have hder : HasDerivAt (fun t ↦ K / ((a1 + v * t + ell) ^ 3 + ell ^ 3 / 2 + b ^ 3)) _ t :=
    (hasDerivAt_const _ K).fun_div (((((((hasDerivAt_id' _).const_mul v).const_add a1).add_const ell).fun_pow 3).add_const (ell ^ 3 / 2)).add_const (b ^ 3)) (by positivity)
  rw [hder.deriv]
  field_simp
  ring

end EnergyReleaseRateAndCrackVelocity
